import Mathlib

/-!
# Fluorine coverage and removal yield of tungsten under an F⁺ beam

F⁺ ions of fixed energy strike tungsten; neutral F atoms may be added, with neutral-to-ion flux ratio xR. A fraction θ of the sites (density ns) holds fluorine. Each ion delivers xc F atoms, each staying with probability 1 − θ; a neutral stays with probability xs·(1 − θ). Tungsten leaves only by ion impact on fluorinated sites, with yield xY·θ atoms per ion. Retained fluorine leaves only with tungsten, xn atoms per W atom. With xs, xc, xn, xY constant and ph the ion fluence, the assumed fluorine balance is

ns·dθ/dph = (xs·xR + xc)(1 − θ) − xn·xY·θ.

Here thss is the steady-state coverage. Without neutrals, thion is the steady-state coverage, thi the initial coverage, and thp the coverage at fluence ph.
-/

open Real

namespace FluorineCoverageAndRemovalYieldOf

/-- At the coverage thss = (xs·xR + xc)/(xs·xR + xc + xn·xY), the fluorine retained per incident ion, from ions and neutrals together, equals the fluorine that leaves with tungsten. -/
theorem steady_coverage_balances_fluorine_uptake_and_loss (xs xc xn xY xR thss : ℝ) (hxs : 0 < xs) (hxc : 0 < xc) (hxn : 0 < xn) (hxY : 0 < xY)
    (hxR : 0 < xR) (ethss : thss = (xs * xR + xc) / (xs * xR + xc + xn * xY)) :
    (xs * xR + xc) * (1 - thss) = xn * xY * thss := by
  subst ethss
  field_simp
  ring

/-- The reciprocal of the steady-state yield xY·thss is the reciprocal yield of a fully fluorinated surface, 1/xY, plus xn/(xs·xR + xc). -/
theorem reciprocal_steady_state_yield (xs xc xn xY xR thss : ℝ) (hxs : 0 < xs) (hxc : 0 < xc) (hxn : 0 < xn) (hxY : 0 < xY)
    (hxR : 0 < xR) (ethss : thss = (xs * xR + xc) / (xs * xR + xc + xn * xY)) :
    1 / (xY * thss) = 1 / xY + xn / (xs * xR + xc) := by
  subst ethss
  field_simp

/-- The coverage thp = thion + (thi − thion)·exp(−(xc + xn·xY)·ph/ns), with thion = xc/(xc + xn·xY), satisfies the fluorine balance without neutrals: ns times its derivative with respect to the fluence ph equals xc·(1 − thp) − xn·xY·thp. -/
theorem exponential_coverage_solves_ion_only_balance (xc xn xY ph ns thi thion thp : ℝ) (hxc : 0 < xc) (hxn : 0 < xn) (hxY : 0 < xY)
    (hph : 0 < ph) (hns : 0 < ns) (hthi : 0 < thi) (ethion : thion = xc / (xc + xn * xY))
    (ethp : thp = thion + (thi - thion) * exp ((-(xc + xn * xY)) * ph / ns)) :
    ns * deriv (fun ph ↦ xc / (xc + xn * xY) + (thi - xc / (xc + xn * xY)) * exp ((-(xc + xn * xY)) * ph / ns)) ph = xc * (1 - thp) - xn * xY * thp := by
  subst ethp ethion
  have hder : HasDerivAt (fun ph ↦ xc / (xc + xn * xY) + (thi - xc / (xc + xn * xY)) * exp ((-(xc + xn * xY)) * ph / ns)) _ ph :=
    ((((hasDerivAt_id' _).const_mul (-(xc + xn * xY))).div_const ns).exp.const_mul (thi - xc / (xc + xn * xY))).const_add (xc / (xc + xn * xY))
  rw [hder.deriv]
  field_simp
  ring

end FluorineCoverageAndRemovalYieldOf
